import Mathlib

/-!
# Thermal bowing of a free circular wafer under a uniform heat flux

A circular wafer, free of forces, carries a uniform heat flux q upward from its lower to its upper face, and no heat leaves through the rim. Its thermal conductivity k and its isotropic linear expansion coefficient al are constant, and elasticity is linear. r is the distance from the wafer's axis, z the height above the mid-plane (taken positive here), and a the wafer's radius. Displacements are counted from the flat wafer at the uniform temperature of the mid-plane. The displacement field considered has the radial component ur = −al·q·r·z/k and the vertical component al·q·(r² − z²)/(2k), positive upward.
-/

open Real

namespace ThermalBowingOfAFreeCircular

/-- The radial strain of the displacement field, which is the derivative of the radial displacement with respect to r, equals the free thermal strain −al·q·z/k. -/
theorem radial_strain_eq_thermal_strain (r z al q k : ℝ) (hr : 0 < r) (hz : 0 < z) (hal : 0 < al) (hq : 0 < q) (hk : 0 < k) :
    deriv (fun r ↦ (-al) * q * r * z / k) r = (-al) * q * z / k := by
  have hder : HasDerivAt (fun r ↦ (-al) * q * r * z / k) _ r :=
    (((hasDerivAt_id' _).const_mul ((-al) * q)).mul_const z).div_const k
  rw [hder.deriv]
  ring

/-- The circumferential strain ur/r equals the vertical strain, which is the derivative of the vertical displacement with respect to z. -/
theorem hoop_strain_eq_vertical_strain (r z al q k ur : ℝ) (hr : 0 < r) (hz : 0 < z) (hal : 0 < al) (hq : 0 < q) (hk : 0 < k)
    (eur : ur = (-al) * q * r * z / k) :
    ur / r = deriv (fun z ↦ al * q * (r ^ 2 - z ^ 2) / (2 * k)) z := by
  subst eur
  have hder : HasDerivAt (fun z ↦ al * q * (r ^ 2 - z ^ 2) / (2 * k)) _ z :=
    ((((hasDerivAt_id' _).fun_pow 2).const_sub (r ^ 2)).const_mul (al * q)).div_const (2 * k)
  rw [hder.deriv]
  field_simp
  ring

/-- The derivative of the radial displacement with respect to z is the negative of the derivative of the vertical displacement with respect to r, so the shear strain in the r–z plane vanishes. -/
theorem shear_strain_contributions_cancel (r z al q k : ℝ) (hr : 0 < r) (hz : 0 < z) (hal : 0 < al) (hq : 0 < q) (hk : 0 < k) :
    deriv (fun z ↦ (-al) * q * r * z / k) z = -deriv (fun r ↦ al * q * (r ^ 2 - z ^ 2) / (2 * k)) r := by
  have hder1 : HasDerivAt (fun z ↦ (-al) * q * r * z / k) _ z :=
    ((hasDerivAt_id' _).const_mul ((-al) * q * r)).div_const k
  have hder2 : HasDerivAt (fun r ↦ al * q * (r ^ 2 - z ^ 2) / (2 * k)) _ r :=
    ((((hasDerivAt_id' _).fun_pow 2).sub_const (z ^ 2)).const_mul (al * q)).div_const (2 * k)
  rw [hder1.deriv, hder2.deriv]
  ring

/-- At a given level z, the vertical displacement at the wafer's edge exceeds that on the axis by al·q·a²/(2k). -/
theorem edge_lift_eq (z al q k a : ℝ) (hz : 0 < z) (hal : 0 < al) (hq : 0 < q) (hk : 0 < k) (ha : 0 < a) :
    al * q * (a ^ 2 - z ^ 2) / (2 * k) - al * q * (0 ^ 2 - z ^ 2) / (2 * k) = al * q * a ^ 2 / (2 * k) := by
  ring

end ThermalBowingOfAFreeCircular
